import Mathlib

/-!
# Oxide flow around an oxidizing silicon wire

A cylindrical silicon core of radius a is oxidized inside a concentric oxide shell of outer radius b. The silicon surface recedes at speed v, and each unit volume of consumed silicon becomes g unit volumes of oxide. Growth is axisymmetric and uniform along the wire, and the oxide is incompressible and has no axial velocity. At distance r from the wire axis, the oxide moves radially outward with velocity (g − 1)·v·a/r, called ur in the last theorem.
-/

open Real

namespace OxideFlowAroundAnOxidizingSilicon

/-- The radial velocity field (g − 1)·v·a/r has zero divergence, as the incompressibility of the oxide requires. -/
theorem oxide_velocity_divergence_eq_zero (r a g v : ℝ) (hr : 0 < r) (ha : 0 < a) (hg : 0 < g) (hv : 0 < v) :
    deriv (fun r ↦ r * ((g - 1) * v * a / r)) r / r = 0 := by
  have hder : HasDerivAt (fun r ↦ r * ((g - 1) * v * a / r)) _ r :=
    (hasDerivAt_id' _).fun_mul ((hasDerivAt_const _ ((g - 1) * v * a)).fun_div (hasDerivAt_id' _) (by positivity))
  rw [hder.deriv]
  field_simp
  ring

/-- The outward motion of the outer surface and the recession of the silicon surface together enlarge the cross-section of the shell at the rate 2π·g·a·v. This is the volume of oxide produced per unit time and unit length of wire. -/
theorem shell_area_growth_rate_eq_oxide_production_rate (a b g v : ℝ) (ha : 0 < a) (hb : 0 < b) (hg : 0 < g) (hv : 0 < v) :
    2 * π * (b * ((g - 1) * v * a / b) + a * v) = 2 * π * g * a * v := by
  field_simp
  ring

/-- The hoop strain rate ur/r minus the radial strain rate, which is the derivative of the velocity with respect to r, gives the engineering shear rate 2(g − 1)·v·a/r². -/
theorem hoop_sub_radial_strain_rate_eq_shear_rate (r a g v ur : ℝ) (hr : 0 < r) (ha : 0 < a) (hg : 0 < g) (hv : 0 < v)
    (eur : ur = (g - 1) * v * a / r) :
    ur / r - deriv (fun r ↦ (g - 1) * v * a / r) r = 2 * (g - 1) * v * a / r ^ 2 := by
  subst eur
  have hder : HasDerivAt (fun r ↦ (g - 1) * v * a / r) _ r :=
    (hasDerivAt_const _ ((g - 1) * v * a)).fun_div (hasDerivAt_id' _) (by positivity)
  rw [hder.deriv]
  ring

end OxideFlowAroundAnOxidizingSilicon
